import Mathlib

/-!
# Penetration of a nonuniform filter: algebraic steps

Particles enter all parallel regions of a filter at the same concentration and undergo first-order capture, without sideways mixing. A region with attenuation exponent K passes the fraction exp(−K); the overall penetration is the flow-weighted mean of exp(−K).

In the first case, two regions of equal area have exponents D below and D above their area mean and carry flow fractions w and 1 − w, respectively. The penetration divided by exp(−area mean of K) is then w·exp(D) + (1 − w)·exp(−D).

In the second, K is Gaussian under flow weighting: kk is the local exponent K, mm its flow-weighted mean, and ss its flow-weighted standard deviation.

In the third, K is lognormal under flow weighting, and r = exp(b²), where b is the standard deviation of ln K. The third central moment of K divided by its cubed mean is then r³ − 3r + 2.
-/

open Real

namespace PenetrationOfANonuniformFilterAlgebraic

/-- For D > 0, when the region with the lower exponent carries the flow fraction w = 1/(1 + exp(D)), the penetration ratio w·exp(D) + (1 − w)·exp(−D) equals 1. -/
theorem two_region_penetration_ratio_eq_one (D : ℝ) (hD : 0 < D) :
    exp D / (1 + exp D) + (1 - 1 / (1 + exp D)) * exp (-D) = 1 := by
  simp only [Real.exp_add, Real.exp_sub, Real.exp_neg]
  field_simp
  ring

/-- For positive kk, mm and ss, the exponent of the local penetration exp(−kk) times a Gaussian weight of mean mm and variance ss² equals the constant −mm + ss²/2 plus the exponent of a Gaussian of the same variance centred on mm − ss². -/
theorem gaussian_penetration_exponent_complete_square (kk mm ss : ℝ) (hkk : 0 < kk) (hmm : 0 < mm) (hss : 0 < ss) :
    (-kk) - (kk - mm) ^ 2 / (2 * ss ^ 2) = (-mm) + ss ^ 2 / 2 - (kk - mm + ss ^ 2) ^ 2 / (2 * ss ^ 2) := by
  field_simp
  ring

/-- For r > 0, the expression r³ − 3r + 2 for the third central moment of a lognormal attenuation exponent, in units of its cubed mean, factors as (r − 1)²(r + 2). -/
theorem lognormal_third_central_moment_factorization (r : ℝ) (hr : 0 < r) :
    r ^ 3 - 3 * r + 2 = (r - 1) ^ 2 * (r + 2) := by
  ring

end PenetrationOfANonuniformFilterAlgebraic
